import Mathlib

/-!
# Trapped charge above a thin-film channel

A gate insulator containing a thin sheet of trapped charge separates a gate from a flat semiconductor film. Displacement in the insulator runs straight from gate to film. The capacitance per area is cg between gate and sheet and ct between sheet and film. The potentials are vg at the gate (less the constant work-function offset), psi at the sheet and ph in the film; sg is the sheet's charge per area, here positive.

For a packet of trapped electrons of uniform areal density N and width w, x is the position along the channel from the packet's centre. The film is below threshold, infinitely long and of uniform potential through its thickness t. The barrier contribution is the lowering of the film potential by the packet. Its source height is sh = qN/cg, with q the elementary charge, and lam = √(εt(ct + cg)/(ct·cg)) is the natural length, with ε the film's permittivity.
-/

open Real

namespace TrappedChargeAboveAThinFilm

/-- With the sheet potential psi given by the stated formula, the displacement from sheet to film equals the displacement from gate to sheet plus the sheet's charge per area. -/
theorem sheet_potential_satisfies_displacement_jump (ct cg vg ph sg psi : ℝ) (hct : 0 < ct) (hcg : 0 < cg) (hvg : 0 < vg) (hph : 0 < ph)
    (hsg : 0 < sg) (epsi : psi = (ct * ph + cg * vg + sg) / (ct + cg)) :
    ct * (psi - ph) = cg * (vg - psi) + sg := by
  subst epsi
  field_simp
  ring

/-- For the same sheet potential, the displacement from sheet to film equals the series capacitance of the two insulator parts times the gate-to-film potential difference increased by sg/cg. -/
theorem film_displacement_eq_series_capacitance_mul_shifted_voltage (ct cg vg ph sg psi : ℝ) (hct : 0 < ct) (hcg : 0 < cg) (hvg : 0 < vg) (hph : 0 < ph)
    (hsg : 0 < sg) (epsi : psi = (ct * ph + cg * vg + sg) / (ct + cg)) :
    ct * (psi - ph) = ct * cg / (ct + cg) * (vg - ph + sg / cg) := by
  subst epsi
  field_simp
  ring

/-- The expressions for the barrier contribution under the packet and outside it have the same derivative with respect to x at the packet's edge, x = w/2. -/
theorem barrier_slopes_agree_at_packet_edge (lam w sh : ℝ) (hlam : 0 < lam) (hw : 0 < w) (hsh : 0 < sh) :
    deriv (fun x ↦ sh * (1 - exp (-(w / (2 * lam))) * cosh (x / lam))) (w / 2) = deriv (fun x ↦ sh * sinh (w / (2 * lam)) * exp ((-x) / lam)) (w / 2) := by
  have hder1 : HasDerivAt (fun x ↦ sh * (1 - exp (-(w / (2 * lam))) * cosh (x / lam))) _ (w / 2) :=
    ((((hasDerivAt_id' _).div_const lam).cosh.const_mul (exp (-(w / (2 * lam))))).const_sub 1).const_mul sh
  have hder2 : HasDerivAt (fun x ↦ sh * sinh (w / (2 * lam)) * exp ((-x) / lam)) _ (w / 2) :=
    ((hasDerivAt_id' _).fun_neg.div_const lam).exp.const_mul (sh * sinh (w / (2 * lam)))
  rw [hder1.deriv, hder2.deriv]
  ring

end TrappedChargeAboveAThinFilm
